import Mathlib

/-!
# Film index from the quarter-wave reflected amplitude, and two film indices with equal reflectance

A monochromatic plane wave falls at normal incidence from a medium of refractive index a on a film of index n, which lies on a semi-infinite substrate of index b. All media are homogeneous, isotropic, linear, nonmagnetic and lossless, and the interfaces are flat and parallel. The phase thickness of the film is x = 2πnd/λ, with film thickness d and vacuum wavelength λ. Rf is the reflectance, the reflected fraction of the incident power, and gg = (n² − a²)(n² − b²)/n² is the coefficient of sin² x in the denominator of its formula. The signed quantity qn = (n² − ab)/(n² + ab) is minus the ratio of reflected to incident electric field at the front face of a quarter-wave film (x an odd multiple of π/2).
-/

open Real

namespace FilmIndexFromTheQuarterWave

/-- The square of the film index equals ab(1 + qn)/(1 − qn), where qn is minus the reflected amplitude ratio of the quarter-wave film. -/
theorem film_index_sq_from_quarter_wave_amplitude (a b n qn : ℝ) (ha : 0 < a) (hb : 0 < b) (hn : 0 < n) (hne : 1 - qn ≠ 0)
    (eqn : qn = (n ^ 2 - a * b) / (n ^ 2 + a * b)) :
    a * b * (1 + qn) / (1 - qn) = n ^ 2 := by
  subst eqn
  field_simp
  ring

/-- At the same phase thickness x, the reflectance formula gives the same value for a film of index ab/n as for a film of index n. -/
theorem reflectance_same_for_film_index_ab_div_n (a b n x gg Rf : ℝ) (ha : 0 < a) (hb : 0 < b) (hn : 0 < n) (hx : 0 < x)
    (hne : (a + b) ^ 2 + gg * (sin x) ^ 2 ≠ 0)
    (hne1 : (a + b) ^ 2 + ((a * b / n) ^ 2 - a ^ 2) * ((a * b / n) ^ 2 - b ^ 2) / (a * b / n) ^ 2 * (sin x) ^ 2 ≠ 0)
    (egg : gg = (n ^ 2 - a ^ 2) * (n ^ 2 - b ^ 2) / n ^ 2)
    (eRf : Rf = 1 - 4 * a * b / ((a + b) ^ 2 + gg * (sin x) ^ 2)) :
    1 - 4 * a * b / ((a + b) ^ 2 + ((a * b / n) ^ 2 - a ^ 2) * ((a * b / n) ^ 2 - b ^ 2) / (a * b / n) ^ 2 * (sin x) ^ 2) = Rf := by
  subst eRf egg
  field_simp
  ring

end FilmIndexFromTheQuarterWave
